import Mathlib

/-!
# Junction capacitance and the lifetime read from an open-circuit voltage decay

A diode's carrier lifetime is read from its open-circuit voltage decay. Charges and capacitances are per unit area. The following relations are premises.

With equilibrium electron and free-hole densities n1, p1 and common excess density d, the voltage in units of kT/q is log((n1+d)(p1+d)/(n1·p1)). At voltage v the stored charge is Qs·(exp(v/Um)−1), with constants Qs and Um = mkT/q (m: ideality factor).

The apparent lifetime is t1 = tau·(1+Cj/Cd), with recombination lifetime tau, depletion capacitance Cj and diffusion capacitance Cd. The reading t2, taken at the same voltage with a parallel capacitance Cx, has Cj+Cx in place of Cj.

The depletion region has permittivity ep, uniform space-charge density −rho (rho = qN, N: net acceptor density) and width wsym = √(2·ep·B/rho). The barrier B is the diffusion voltage minus the terminal voltage.
-/

open Real

namespace JunctionCapacitanceAndTheLifetimeRead

/-- The excess density d times the derivative with respect to d of log((n1+d)(p1+d)/(n1·p1)), the voltage in units of kT/q, equals d/(n1+d) + d/(p1+d). -/
theorem log_slope_of_carrier_product (d n1 p1 : ℝ) (hd : 0 < d) (hn1 : 0 < n1) (hp1 : 0 < p1) :
    d * deriv (fun d ↦ log ((n1 + d) * (p1 + d) / (n1 * p1))) d = d / (n1 + d) + d / (p1 + d) := by
  have hder : HasDerivAt (fun d ↦ log ((n1 + d) * (p1 + d) / (n1 * p1))) _ d :=
    ((((hasDerivAt_id' _).const_add n1).fun_mul ((hasDerivAt_id' _).const_add p1)).div_const (n1 * p1)).log (by positivity)
  rw [hder.deriv]
  field_simp

/-- At forward voltage v, the diffusion capacitance, the derivative of the stored charge Q = Qs·(exp(v/Um)−1) with respect to v, equals (Q + Qs)/Um. -/
theorem diffusion_capacitance_from_charge_law (Um Qs v : ℝ) (hUm : 0 < Um) (hQs : 0 < Qs) (hv : 0 < v) :
    deriv (fun v ↦ Qs * (exp (v / Um) - 1)) v = (Qs * (exp (v / Um) - 1) + Qs) / Um := by
  have hder : HasDerivAt (fun v ↦ Qs * (exp (v / Um) - 1)) _ v :=
    (((hasDerivAt_id' _).div_const Um).exp.sub_const 1).const_mul Qs
  rw [hder.deriv]
  ring

/-- If the apparent lifetimes without and with the parallel capacitor are t1 = tau·(1+Cj/Cd) and t2 = tau·(1+(Cj+Cx)/Cd), then the recombination lifetime tau equals t1 − (Cj/Cx)·(t2 − t1). -/
theorem lifetime_from_two_readings (tau Cj Cd Cx t1 t2 : ℝ) (htau : 0 < tau) (hCj : 0 < Cj) (hCd : 0 < Cd) (hCx : 0 < Cx)
    (et1 : t1 = tau * (1 + Cj / Cd)) (et2 : t2 = tau * (1 + (Cj + Cx) / Cd)) :
    t1 - Cj / Cx * (t2 - t1) = tau := by
  subst et2 et1
  field_simp
  ring

/-- The depletion capacitance, the derivative of the depletion charge magnitude rho·√(2·ep·B/rho) with respect to the barrier B, equals the permittivity ep divided by the depletion width wsym. -/
theorem depletion_capacitance_eq_permittivity_div_width (B ep rho wsym : ℝ) (hB : 0 < B) (hep : 0 < ep) (hrho : 0 < rho)
    (ewsym : wsym = √(2 * ep * B / rho)) :
    deriv (fun B ↦ rho * √(2 * ep * B / rho)) B = ep / wsym := by
  subst ewsym
  have hder : HasDerivAt (fun B ↦ rho * √(2 * ep * B / rho)) _ B :=
    ((((hasDerivAt_id' _).const_mul (2 * ep)).div_const rho).sqrt (by positivity)).const_mul rho
  rw [hder.deriv]
  field_simp

end JunctionCapacitanceAndTheLifetimeRead
